import Mathlib

/-!
# Length distribution of nanowires with a random nucleation delay

Identical mask openings, empty at time zero, each independently nucleate at most one wire at the constant rate 1/taus. Wires start at zero length, elongate at a common constant speed vs and are never lost.

Here ts is the growth time, sd a wire's starting time (delay), ps the delay's probability density, and Ls a wire's length. An opening is still empty at time sd with probability exp(−sd/taus). The yield Ys is the probability that an opening carries a wire at time ts. For 0 < Ls < vs·ts, fs is the probability density of length among wires present, and ns the expected number of wires per opening and unit length. The reduced time is x = ts/taus. Among wires present, k1 is the mean delay divided by taus, and meanx the mean length divided by vs·taus. The theorems take these quantities' closed forms as given.
-/

open Real

namespace LengthDistributionOfNanowiresWithA

/-- The negative derivative of the probability exp(−sd/taus) that an opening is still empty, taken with respect to sd, equals the delay density ps = exp(−sd/taus)/taus. -/
theorem delay_density_eq_neg_deriv_empty_probability (taus sd ps : ℝ) (htaus : 0 < taus) (hsd : 0 < sd) (eps : ps = exp ((-sd) / taus) / taus) :
    -deriv (fun sd ↦ exp ((-sd) / taus)) sd = ps := by
  subst eps
  have hder : HasDerivAt (fun sd ↦ exp ((-sd) / taus)) _ sd :=
    ((hasDerivAt_id' _).fun_neg.div_const taus).exp
  rw [hder.deriv]
  ring

/-- The yield times the length density among the wires present equals the number of wires per opening and unit length, ns = exp(−(vs·ts − Ls)/(vs·taus))/(vs·taus). -/
theorem yield_mul_length_density_eq_density_per_opening (Ls ts vs taus Ys fs ns : ℝ) (hLs : 0 < Ls) (hts : 0 < ts) (hvs : 0 < vs)
    (htaus : 0 < taus) (hne : vs * taus * (1 - exp ((-ts) / taus)) ≠ 0)
    (eYs : Ys = 1 - exp ((-ts) / taus))
    (efs : fs = exp ((-(vs * ts - Ls)) / (vs * taus)) / (vs * taus * (1 - exp ((-ts) / taus))))
    (ens : ns = exp ((-(vs * ts - Ls)) / (vs * taus)) / (vs * taus)) :
    Ys * fs = ns := by
  subst ens efs eYs
  grind

/-- The expression for the number of wires per opening and unit length obeys the transport equation: its derivative with respect to the time ts is −vs times its derivative with respect to the length Ls. -/
theorem density_per_opening_satisfies_transport_equation (Ls ts vs taus : ℝ) (hLs : 0 < Ls) (hts : 0 < ts) (hvs : 0 < vs) (htaus : 0 < taus) :
    deriv (fun ts ↦ exp ((-(vs * ts - Ls)) / (vs * taus)) / (vs * taus)) ts = (-vs) * deriv (fun Ls ↦ exp ((-(vs * ts - Ls)) / (vs * taus)) / (vs * taus)) Ls := by
  have hder1 : HasDerivAt (fun ts ↦ exp ((-(vs * ts - Ls)) / (vs * taus)) / (vs * taus)) _ ts :=
    ((((hasDerivAt_id' _).const_mul vs).sub_const Ls).fun_neg.div_const (vs * taus)).exp.div_const (vs * taus)
  have hder2 : HasDerivAt (fun Ls ↦ exp ((-(vs * ts - Ls)) / (vs * taus)) / (vs * taus)) _ Ls :=
    (((hasDerivAt_id' _).const_sub (vs * ts)).fun_neg.div_const (vs * taus)).exp.div_const (vs * taus)
  rw [hder1.deriv, hder2.deriv]
  ring

/-- The elongation speed times the number of wires per opening and unit length, evaluated at zero length, equals the delay density at time ts, exp(−ts/taus)/taus. -/
theorem flux_at_zero_length_eq_delay_density (ts vs taus : ℝ) (hts : 0 < ts) (hvs : 0 < vs) (htaus : 0 < taus) :
    vs * (exp ((-(vs * ts - 0)) / (vs * taus)) / (vs * taus)) = exp ((-ts) / taus) / taus := by
  grind

/-- The reduced time x minus the reduced mean delay k1 = 1 − x/(exp(x) − 1) equals the reduced mean length meanx = x/(1 − exp(−x)) − 1. -/
theorem reduced_time_sub_mean_delay_eq_reduced_mean_length (x k1 meanx : ℝ) (hx : 0 < x) (hne : exp x - 1 ≠ 0) (hne1 : 1 - exp (-x) ≠ 0)
    (ek1 : k1 = 1 - x / (exp x - 1)) (emeanx : meanx = x / (1 - exp (-x)) - 1) :
    x - k1 = meanx := by
  subst emeanx ek1
  simp only [Real.exp_add, Real.exp_sub, Real.exp_neg]
  field_simp
  ring

/-- The time derivative of the mean length per opening, vs·ts − vs·taus·(1 − exp(−ts/taus)), equals the elongation speed times the yield. -/
theorem deriv_mean_length_per_opening_eq_speed_mul_yield (ts vs taus Ys : ℝ) (hts : 0 < ts) (hvs : 0 < vs) (htaus : 0 < taus)
    (eYs : Ys = 1 - exp ((-ts) / taus)) :
    deriv (fun ts ↦ vs * ts - vs * taus * (1 - exp ((-ts) / taus))) ts = vs * Ys := by
  subst eYs
  have hder : HasDerivAt (fun ts ↦ vs * ts - vs * taus * (1 - exp ((-ts) / taus))) _ ts :=
    ((hasDerivAt_id' _).const_mul vs).fun_sub ((((hasDerivAt_id' _).fun_neg.div_const taus).exp.const_sub 1).const_mul (vs * taus))
  rw [hder.deriv]
  field_simp

end LengthDistributionOfNanowiresWithA
